import Mathlib

/-!
# Soft lattice mode coupled to a relaxing variable: stability and central peak

A lattice mode with mass-weighted coordinate Q is coupled to a relaxing variable y. With dots for time derivatives, their mean values without external force obey Q̈ + g·Q̇ = −a²·Q + d·y and t·ẏ = d·Q − y. Here a is the angular frequency of the undamped mode at fixed y, g the damping rate, d the coupling and t the relaxation time of y. The stiffness of the mode when y follows it fully is a² − d², taken as positive.

The fluctuation spectrum S of Q at angular frequency ω is that of classical equilibrium at temperature T, given by the fluctuation–dissipation theorem. For S, the relaxation time is written as 1/v, and x = ω/v is the frequency in units of the relaxation rate v. The scaled spectrum is Sv = v·S/(kT), where k is the Boltzmann constant.
-/

open Real

namespace SoftLatticeModeCoupledToA

/-- Free motions exp(z·time) of the coupled system obey t·z³ + (1 + g·t)·z² + (g + t·a²)·z + (a² − d²) = 0. The product of the two middle coefficients minus the product of the outer two equals g + g²·t + g·t²·a² + t·d². -/
theorem routh_hurwitz_difference_of_coupled_mode (a d g t : ℝ) (ha : 0 < a) (hd : 0 < d) (hg : 0 < g) (ht : 0 < t) :
    (1 + g * t) * (g + t * a ^ 2) - t * (a ^ 2 - d ^ 2) = g + g ^ 2 * t + g * t ^ 2 * a ^ 2 + t * d ^ 2 := by
  ring

/-- At the frequency ω = x·v, the spectrum of Q multiplied by v/(kT) equals the expression Sv, which contains no division by v. -/
theorem spectrum_in_units_of_relaxation_rate (a d g x v Sv : ℝ) (ha : 0 < a) (hd : 0 < d) (hg : 0 < g) (hx : 0 < x) (hv : 0 < v)
    (hne : (a ^ 2 - x ^ 2 * v ^ 2 - d ^ 2 / (1 + x ^ 2)) ^ 2 + x ^ 2 * (g * v + d ^ 2 / (1 + x ^ 2)) ^ 2 ≠ 0)
    (hne1 : (a ^ 2 - (x * v) ^ 2 - d ^ 2 / (1 + (x * v) ^ 2 * (1 / v) ^ 2)) ^ 2 + (x * v) ^ 2 * (g + d ^ 2 * (1 / v) / (1 + (x * v) ^ 2 * (1 / v) ^ 2)) ^ 2 ≠ 0)
    (eSv : Sv = 2 * (g * v + d ^ 2 / (1 + x ^ 2)) / ((a ^ 2 - x ^ 2 * v ^ 2 - d ^ 2 / (1 + x ^ 2)) ^ 2 + x ^ 2 * (g * v + d ^ 2 / (1 + x ^ 2)) ^ 2)) :
    2 * (g + d ^ 2 * (1 / v) / (1 + (x * v) ^ 2 * (1 / v) ^ 2)) / ((a ^ 2 - (x * v) ^ 2 - d ^ 2 / (1 + (x * v) ^ 2 * (1 / v) ^ 2)) ^ 2 + (x * v) ^ 2 * (g + d ^ 2 * (1 / v) / (1 + (x * v) ^ 2 * (1 / v) ^ 2)) ^ 2) * v = Sv := by
  subst eSv
  field_simp

/-- With v set to 0, the expression for the scaled spectrum Sv becomes the Lorentzian 2·d²/((a² − d²)² + x²·a⁴) in x. -/
theorem scaled_spectrum_at_zero_relaxation_rate_is_lorentzian (a d g x : ℝ) (ha : 0 < a) (hd : 0 < d) (hg : 0 < g) (hx : 0 < x)
    (hne : (a ^ 2 - x ^ 2 * 0 ^ 2 - d ^ 2 / (1 + x ^ 2)) ^ 2 + x ^ 2 * (g * 0 + d ^ 2 / (1 + x ^ 2)) ^ 2 ≠ 0)
    (hne1 : (a ^ 2 - d ^ 2) ^ 2 + x ^ 2 * a ^ 4 ≠ 0) :
    2 * (g * 0 + d ^ 2 / (1 + x ^ 2)) / ((a ^ 2 - x ^ 2 * 0 ^ 2 - d ^ 2 / (1 + x ^ 2)) ^ 2 + x ^ 2 * (g * 0 + d ^ 2 / (1 + x ^ 2)) ^ 2) = 2 * d ^ 2 / ((a ^ 2 - d ^ 2) ^ 2 + x ^ 2 * a ^ 4) := by
  field_simp
  ring

end SoftLatticeModeCoupledToA
